import Mathlib

/-!
# Switching threshold of a CMOS inverter

A CMOS inverter runs from ground to the supply voltage vdds. Both transistors obey the long-channel square law without channel-length modulation, and the load draws no direct current, so their currents are equal. For one transistor, g is the overdrive and v the magnitude of the drain-source voltage. The n-channel threshold voltage is tn, and tp is the magnitude of the p-channel one. The n-channel overdrive is the input voltage minus tn; the p-channel overdrive is vdds minus the input voltage minus tp. Their sum is span = vdds − tp − tn, taken as positive. The number r is the square root of the n-channel gain factor divided by the p-channel one. The switching threshold vms is the input voltage at which output and input are equal; both transistors are then saturated. The voltage vother is the second root of the squared current balance, for r ≠ 1.
-/

open Real

namespace SwitchingThresholdOfACmosInverter

/-- Half the difference between g² and (g − v)² equals g·v − v²/2. These are two forms of the triode current divided by the gain factor. -/
theorem triode_current_forms_agree (g v : ℝ) (hg : 0 < g) (hv : 0 < v) :
    (g ^ 2 - (g - v) ^ 2) / 2 = g * v - v ^ 2 / 2 := by
  ring

/-- At the input voltage vother, r times the n-channel overdrive equals minus the p-channel overdrive. -/
theorem overdrive_relation_at_second_root (tn tp span r vdds vother : ℝ) (htn : 0 < tn) (htp : 0 < tp) (hspan : 0 < span)
    (hr : 0 < r) (hne : 1 - r ≠ 0) (evdds : vdds = tn + tp + span)
    (evother : vother = tn + span / (1 - r)) :
    r * (vother - tn) = -(vdds - tp - vother) := by
  subst evother evdds
  field_simp
  ring

/-- At the switching threshold, the n-channel overdrive is span divided by 1 + r. -/
theorem n_channel_overdrive_at_switching_threshold (tn tp span r vdds vms : ℝ) (htn : 0 < tn) (htp : 0 < tp) (hspan : 0 < span) (hr : 0 < r)
    (evdds : vdds = tn + tp + span) (evms : vms = (vdds - tp + r * tn) / (1 + r)) :
    vms - tn = span / (1 + r) := by
  subst evms evdds
  field_simp
  ring

/-- At the switching threshold, the p-channel overdrive is r times span, divided by 1 + r. -/
theorem p_channel_overdrive_at_switching_threshold (tn tp span r vdds vms : ℝ) (htn : 0 < tn) (htp : 0 < tp) (hspan : 0 < span) (hr : 0 < r)
    (evdds : vdds = tn + tp + span) (evms : vms = (vdds - tp + r * tn) / (1 + r)) :
    vdds - tp - vms = r * span / (1 + r) := by
  subst evms evdds
  field_simp
  ring

/-- The input voltage (vdds − tp + r·tn)/(1 + r) satisfies the balance of the saturation currents: r² times the squared n-channel overdrive equals the squared p-channel overdrive. -/
theorem switching_threshold_balances_saturation_currents (tn tp span r vdds vms : ℝ) (htn : 0 < tn) (htp : 0 < tp) (hspan : 0 < span) (hr : 0 < r)
    (evdds : vdds = tn + tp + span) (evms : vms = (vdds - tp + r * tn) / (1 + r)) :
    r ^ 2 * (vms - tn) ^ 2 = (vdds - vms - tp) ^ 2 := by
  subst evms evdds
  field_simp
  ring

/-- At fixed supply and transistor threshold voltages, the derivative of the switching threshold with respect to r is −span/(1 + r)². -/
theorem deriv_switching_threshold_wrt_r (tn tp span r : ℝ) (htn : 0 < tn) (htp : 0 < tp) (hspan : 0 < span) (hr : 0 < r) :
    deriv (fun r ↦ (tn + tp + span - tp + r * tn) / (1 + r)) r = (-span) / (1 + r) ^ 2 := by
  have hder : HasDerivAt (fun r ↦ (tn + tp + span - tp + r * tn) / (1 + r)) _ r :=
    (((hasDerivAt_id' _).mul_const tn).const_add (tn + tp + span - tp)).fun_div ((hasDerivAt_id' _).const_add 1) (by positivity)
  rw [hder.deriv]
  ring

end SwitchingThresholdOfACmosInverter
